import Mathlib

/-!
# Silver deposition and current reversal in an unstirred silver nitrate solution

Silver is deposited from a silver nitrate solution at constant current for a time T, then dissolved at r times that current. The solution is dilute, fully dissociated, neutral, unstirred and without supporting salt; it fills x > 0 before a flat, fixed electrode, and its concentration c starts at the uniform value c_b. Only silver ions react. D1 and D2 are the constant diffusivities of Ag⁺ and NO₃⁻, and D = 2·D1·D2/(D1 + D2) is that of the salt. G is the gradient ∂c/∂x at the electrode during deposition; during dissolution it is −r·G. The time t counts from the start of deposition, s from the reversal. aF (deposition) and aR (dissolution) are the cosine amplitude ∫₀^∞ (c − c_b) cos(kx) dx at wavenumber k. The surface concentration first returns to c_b at s = T/((1 + r)² − 1).
-/

open Real

namespace SilverDepositionAndCurrentReversalIn

/-- With a migration term equal to (D2 − D1)/(D1 + D2) times the diffusion term ∂²c/∂x², the silver ion balance has the diffusivity 2·D1·D2/(D1 + D2). -/
theorem silver_ion_balance_has_salt_diffusivity (D1 D2 : ℝ) (hD1 : 0 < D1) (hD2 : 0 < D2) :
    D1 * (1 + (D2 - D1) / (D1 + D2)) = 2 * D1 * D2 / (D1 + D2) := by
  field_simp
  ring

/-- With the same migration term entering with the opposite sign, the nitrate balance also has the diffusivity 2·D1·D2/(D1 + D2). -/
theorem nitrate_balance_has_salt_diffusivity (D1 D2 : ℝ) (hD1 : 0 < D1) (hD2 : 0 < D2) :
    D2 * (1 - (D2 - D1) / (D1 + D2)) = 2 * D1 * D2 / (D1 + D2) := by
  field_simp
  ring

/-- During deposition, the stated cosine amplitude aF satisfies the rate equation da/dt = −D·k²·a − D·G. -/
theorem deposition_amplitude_satisfies_rate_equation (t k D G aF : ℝ) (ht : 0 < t) (hk : 0 < k) (hD : 0 < D) (hG : 0 < G)
    (eaF : aF = (-(G / k ^ 2)) * (1 - exp ((-D) * k ^ 2 * t))) :
    deriv (fun t ↦ (-(G / k ^ 2)) * (1 - exp ((-D) * k ^ 2 * t))) t = (-D) * k ^ 2 * aF - D * G := by
  subst eaF
  have hder : HasDerivAt (fun t ↦ (-(G / k ^ 2)) * (1 - exp ((-D) * k ^ 2 * t))) _ t :=
    (((hasDerivAt_id' _).const_mul ((-D) * k ^ 2)).exp.const_sub 1).const_mul (-(G / k ^ 2))
  rw [hder.deriv]
  field_simp
  ring

/-- During dissolution, the stated cosine amplitude aR satisfies the rate equation da/ds = −D·k²·a + r·D·G. -/
theorem dissolution_amplitude_satisfies_rate_equation (s k D G T r aR : ℝ) (hs : 0 < s) (hk : 0 < k) (hD : 0 < D) (hG : 0 < G) (hT : 0 < T)
    (hr : 0 < r)
    (eaR : aR = (-(G / k ^ 2)) * (1 - exp ((-D) * k ^ 2 * T)) * exp ((-D) * k ^ 2 * s) + r * G / k ^ 2 * (1 - exp ((-D) * k ^ 2 * s))) :
    deriv (fun s ↦ (-(G / k ^ 2)) * (1 - exp ((-D) * k ^ 2 * T)) * exp ((-D) * k ^ 2 * s) + r * G / k ^ 2 * (1 - exp ((-D) * k ^ 2 * s))) s = (-D) * k ^ 2 * aR + r * D * G := by
  subst eaR
  have hder : HasDerivAt (fun s ↦ (-(G / k ^ 2)) * (1 - exp ((-D) * k ^ 2 * T)) * exp ((-D) * k ^ 2 * s) + r * G / k ^ 2 * (1 - exp ((-D) * k ^ 2 * s))) _ s :=
    (((hasDerivAt_id' _).const_mul ((-D) * k ^ 2)).exp.const_mul ((-(G / k ^ 2)) * (1 - exp ((-D) * k ^ 2 * T)))).fun_add ((((hasDerivAt_id' _).const_mul ((-D) * k ^ 2)).exp.const_sub 1).const_mul (r * G / k ^ 2))
  rw [hder.deriv]
  field_simp
  ring

/-- At s = 0, the cosine amplitude for dissolution equals the amplitude reached at the end of deposition. -/
theorem amplitude_is_continuous_at_current_reversal (k D G T r : ℝ) (hk : 0 < k) (hD : 0 < D) (hG : 0 < G) (hT : 0 < T) (hr : 0 < r) :
    (-(G / k ^ 2)) * (1 - exp ((-D) * k ^ 2 * T)) * exp ((-D) * k ^ 2 * 0) + r * G / k ^ 2 * (1 - exp ((-D) * k ^ 2 * 0)) = (-(G / k ^ 2)) * (1 - exp ((-D) * k ^ 2 * T)) := by
  norm_num

/-- When the surface concentration first returns to its bulk value, the reverse current has returned the fraction 1/(2 + r) of the deposition charge. -/
theorem charge_fraction_returned_at_surface_recovery (r : ℝ) (hr : 0 < r) (hne : (1 + r) ^ 2 - 1 ≠ 0) :
    r / ((1 + r) ^ 2 - 1) = 1 / (2 + r) := by
  field_simp
  ring

/-- When the surface concentration first returns to its bulk value, the fraction (1 + r)/(2 + r) of the deposited silver is still on the electrode. -/
theorem silver_fraction_remaining_at_surface_recovery (r : ℝ) (hr : 0 < r) (hne : (1 + r) ^ 2 - 1 ≠ 0) :
    1 - r / ((1 + r) ^ 2 - 1) = (1 + r) / (2 + r) := by
  field_simp
  ring

end SilverDepositionAndCurrentReversalIn
